import Mathlib

/-!
# Heat of charging a capacitance through a resistance with a linear voltage ramp

A clock net is modelled as a constant, lossless capacitance C, charged through a constant series resistance R, without leakage or inductance. The net is uncharged at time 0. An ideal source then raises its voltage linearly from 0 to V within the ramp duration T and holds it at V.

t is the time since the start of the ramp, and ur is the lag at time t during the ramp, that is, the source voltage minus the voltage on C. x = exp(−T/(RC)) is the exponential factor at the end of the ramp. Er is the heat dissipated in R during the ramp, Eh the heat dissipated in R from the end of the ramp until the net has settled, and Es the total heat in R for the whole charging event.
-/

open Real

namespace HeatOfChargingACapacitanceThrough

/-- The lag u(t) = (V·RC/T)·(1 − exp(−t/(RC))) satisfies the circuit equation of the ramp, RC·du/dt + u = RC·V/T. -/
theorem ramp_lag_satisfies_circuit_equation (t T R C V ur : ℝ) (ht : 0 < t) (hT : 0 < T) (hR : 0 < R) (hC : 0 < C) (hV : 0 < V)
    (eur : ur = V * R * C / T * (1 - exp ((-t) / (R * C)))) :
    R * C * deriv (fun t ↦ V * R * C / T * (1 - exp ((-t) / (R * C)))) t + ur = R * C * V / T := by
  subst eur
  have hder : HasDerivAt (fun t ↦ V * R * C / T * (1 - exp ((-t) / (R * C)))) _ t :=
    (((hasDerivAt_id' _).fun_neg.div_const (R * C)).exp.const_sub 1).const_mul (V * R * C / T)
  rw [hder.deriv]
  field_simp
  ring

/-- The heat during the ramp and the heat after it add up to the total heat C·V²·(RC/T)·[1 − (RC/T)·(1 − exp(−T/(RC)))]. -/
theorem ramp_heat_add_hold_heat_eq_total_heat (T R C V x Eh Er Es : ℝ) (hT : 0 < T) (hR : 0 < R) (hC : 0 < C) (hV : 0 < V)
    (ex : x = exp ((-T) / (R * C)))
    (eEh : Eh = C * V ^ 2 * (R * C / T) ^ 2 * (1 - x) ^ 2 / 2)
    (eEr : Er = C * V ^ 2 * (R * C / T) ^ 2 * (T / (R * C) - 2 * (1 - x) + (1 - x ^ 2) / 2))
    (eEs : Es = C * V ^ 2 * (R * C / T) * (1 - R * C / T * (1 - x))) :
    Er + Eh = Es := by
  subst eEs eEr eEh ex
  field_simp
  ring

end HeatOfChargingACapacitanceThrough
